import Mathlib

/-!
# Q and B bands in the Gouterman four-orbital model: energy-weighted strength and parameters from the spectrum

In the four-orbital model of a square macrocycle, the singlet configurations (a₂ᵤe_g) and (a₁ᵤe_g) lie at energies Ea + d and Ea − d above the ground state: Ea is their mean energy and d is half their signed energy difference. They interact through a matrix element v > 0 and have the same transition dipole length R. They mix into an upper level B at Ea + Ws and a lower level Q at Ea − Ws, where Ws = √(v² + d²) is half the B–Q splitting. The dipole strengths (squared transition dipole lengths for one in-plane polarisation) are R²(1 + v/Ws) for B and R²(1 − v/Ws) for Q. Their ratio, Q to B, is rs = (Ws − v)/(Ws + v). These energies and strengths are taken as given; the theorems are algebraic identities between them.
-/

open Real

namespace QAndBBandsInThe

/-- The interaction matrix element v equals half the B–Q splitting, Ws, times (1 − rs)/(1 + rs), where rs is the Q to B dipole-strength ratio. -/
theorem coupling_from_splitting_and_strength_ratio (d v Ws rs : ℝ) (hv : 0 < v) (hne : Ws + v ≠ 0) (hne1 : 1 + rs ≠ 0)
    (eWs : Ws = √(v ^ 2 + d ^ 2)) (ers : rs = (Ws - v) / (Ws + v)) :
    Ws * (1 - rs) / (1 + rs) = v := by
  subst ers eWs
  grind

/-- The square of half the energy difference between the configurations, d², equals the squared B–Q splitting, 4Ws², times rs/(1 + rs)². -/
theorem half_configuration_gap_squared_from_splitting_and_strength_ratio (d v Ws rs : ℝ) (hv : 0 < v) (hne : Ws + v ≠ 0) (hne1 : (1 + rs) ^ 2 ≠ 0)
    (eWs : Ws = √(v ^ 2 + d ^ 2)) (ers : rs = (Ws - v) / (Ws + v)) :
    4 * Ws ^ 2 * rs / (1 + rs) ^ 2 = d ^ 2 := by
  subst ers eWs
  grind

/-- The dipole strengths of B and Q, in units of R² and each multiplied by its excitation energy, add up to 2(Ea + v), which does not depend on d. -/
theorem energy_weighted_strength_sum_independent_of_configuration_gap (d v Ea Ws : ℝ) (hv : 0 < v) (hEa : 0 < Ea) (hne : Ws ≠ 0) (eWs : Ws = √(v ^ 2 + d ^ 2)) :
    (1 + v / Ws) * (Ea + Ws) + (1 - v / Ws) * (Ea - Ws) = 2 * (Ea + v) := by
  subst eWs
  field_simp
  ring

end QAndBBandsInThe
